import Mathlib

/-!
# Van der Waals gas above its critical point: identities for the ridges of structure factor, compressibility and correlation length

A classical one-component gas with number density n and temperature T obeys the van der Waals equation P = nk_BT/(1 − nb) − an², with attraction constant a and excluded volume b. Its critical point has n_c = 1/(3b), k_BT_c = 8a/(27b) and P_c = a/(27b²). In the theorems r = n/n_c is the reduced density, t = T/T_c the reduced temperature, and y = nb; physically 0 < r < 3. Derivatives in r are at fixed t. The reduced pressure is p = P/P_c, the isothermal compressibility κ_T = (1/n)(∂n/∂P)_T, and the long-wavelength structure factor S(0) = nk_BTκ_T. A ridge is the line of a quantity's local maxima along isotherms above T_c. With local repulsive free energy density φ = −nk_BT ln(1 − nb) and a mean-field Gaussian attraction of constant range ℓ, the correlation length is ξ = ℓ/√(4t/[r(3 − r)²] − 1).
-/

open Real

namespace VanDerWaalsGasAboveIts

/-- The van der Waals pressure at n = r/(3b) and k_BT = 8at/(27b), divided by P_c = a/(27b²), equals 8rt/(3 − r) − 3r². -/
theorem van_der_waals_equation_in_reduced_variables (r a b t : ℝ) (hr : 0 < r) (ha : 0 < a) (hb : 0 < b) (ht : 0 < t)
    (hne : 1 - r / (3 * b) * b ≠ 0) (hne1 : 3 - r ≠ 0) :
    (r / (3 * b) * (8 * a * t / (27 * b)) / (1 - r / (3 * b) * b) - a * (r / (3 * b)) ^ 2) / (a / (27 * b ^ 2)) = 8 * r * t / (3 - r) - 3 * r ^ 2 := by
  field_simp
  ring

/-- For the reduced pressure p = 8rt/(3 − r) − 3r², the product r ∂p/∂r, which is 1/(P_c κ_T), equals 24tr/(3 − r)² − 6r². -/
theorem reduced_inverse_compressibility (r t : ℝ) (hr : 0 < r) (ht : 0 < t) (hne : 3 - r ≠ 0) (hne1 : (3 - r) ^ 2 ≠ 0) :
    r * deriv (fun r ↦ 8 * r * t / (3 - r) - 3 * r ^ 2) r = 24 * t * r / (3 - r) ^ 2 - 6 * r ^ 2 := by
  have hder : HasDerivAt (fun r ↦ 8 * r * t / (3 - r) - 3 * r ^ 2) _ r :=
    ((((hasDerivAt_id' _).const_mul 8).mul_const t).fun_div ((hasDerivAt_id' _).const_sub 3) hne).fun_sub (((hasDerivAt_id' _).fun_pow 2).const_mul 3)
  rw [hder.deriv]
  ring

/-- On the curve t = (3 − r)³/8, which carries the ridge of S(0), the reduced pressure equals r(9 − 9r + r²). -/
theorem reduced_pressure_on_structure_factor_ridge (r : ℝ) (hr : 0 < r) (hne : 3 - r ≠ 0) :
    8 * r * ((3 - r) ^ 3 / 8) / (3 - r) - 3 * r ^ 2 = r * (9 - 9 * r + r ^ 2) := by
  field_simp
  ring

/-- The derivative of 1/(P_c κ_T) = 24tr/(3 − r)² − 6r² with respect to r at fixed t is the product of 24(3 + r)/(3 − r)³ and t − r(3 − r)³/[2(3 + r)]. -/
theorem density_derivative_of_inverse_compressibility_factored (r t : ℝ) (hr : 0 < r) (ht : 0 < t) (hne : (3 - r) ^ 2 ≠ 0) (hne1 : (3 - r) ^ 3 ≠ 0) :
    deriv (fun r ↦ 24 * t * r / (3 - r) ^ 2 - 6 * r ^ 2) r = 24 * (3 + r) / (3 - r) ^ 3 * (t - r * (3 - r) ^ 3 / (2 * (3 + r))) := by
  have hder : HasDerivAt (fun r ↦ 24 * t * r / (3 - r) ^ 2 - 6 * r ^ 2) _ r :=
    (((hasDerivAt_id' _).const_mul (24 * t)).fun_div (((hasDerivAt_id' _).const_sub 3).fun_pow 2) hne).fun_sub (((hasDerivAt_id' _).fun_pow 2).const_mul 6)
  rw [hder.deriv]
  grind

/-- In units of k_BT/b, where the repulsive free energy density is φ = −y ln(1 − y), the pressure y + y dφ/dy − φ equals y/(1 − y), the first term of the van der Waals equation. -/
theorem repulsive_free_energy_gives_repulsive_pressure_term (y : ℝ) (hy : 0 < y) (hne : 1 - y ≠ 0) :
    y + y * deriv (fun y ↦ (-y) * log (1 - y)) y + y * log (1 - y) = y / (1 - y) := by
  have hder : HasDerivAt (fun y ↦ (-y) * log (1 - y)) _ y :=
    (hasDerivAt_id' _).fun_neg.fun_mul (((hasDerivAt_id' _).const_sub 1).log hne)
  rw [hder.deriv]
  field_simp
  ring

/-- At n = r/(3b) and k_BT = 8at/(27b), the dimensionless attraction coefficient 2an/(k_BT) equals 9r/(4t). -/
theorem attraction_coefficient_in_reduced_variables (r a b t : ℝ) (hr : 0 < r) (ha : 0 < a) (hb : 0 < b) (ht : 0 < t) :
    2 * a * (r / (3 * b)) / (8 * a * t / (27 * b)) = 9 * r / (4 * t) := by
  field_simp
  ring

/-- The product r(3 − r)², through which the density enters the correlation length ξ, has the derivative 3(3 − r)(1 − r) with respect to r. -/
theorem derivative_of_density_factor_in_correlation_length (r : ℝ) (hr : 0 < r) :
    deriv (fun r ↦ r * (3 - r) ^ 2) r = 3 * (3 - r) * (1 - r) := by
  have hder : HasDerivAt (fun r ↦ r * (3 - r) ^ 2) _ r :=
    (hasDerivAt_id' _).fun_mul (((hasDerivAt_id' _).const_sub 3).fun_pow 2)
  rw [hder.deriv]
  ring

end VanDerWaalsGasAboveIts
